import Mathlib

/-!
# Regrowth velocity and Fermi level at a crystal front in doped silicon

Amorphised silicon doped with boron and arsenic regrows at a velocity proportional to the total density of neutral, negative and positive growth defects, in thermal equilibrium at the crystal front. Carriers obey Boltzmann statistics: x = n/nᵢ = nᵢ/p, with n, p, nᵢ the electron, hole and intrinsic densities, and q = ln x = (E_F − Eᵢ)/kT is the reduced Fermi level. a and b are the densities of negative and positive defects relative to neutral ones in undoped material; f is the velocity divided by the undoped velocity.

For a front at position Y1 with zero field on its crystal side, the locally neutral profile of q is replaced by its tangent gs·y, with slope gs and position y measured towards the surface from the tangent's zero. Linearising Poisson's equation, with constant screening length l1, gives the correction −gs·l1·exp((y − Y1)/l1).
-/

open Real

namespace RegrowthVelocityAndFermiLevelAt

/-- For positive a, b and x, the velocity ratio f = (1 + a·x + b/x)/(1 + a + b) satisfies f − 1 = (x − 1)(a·x − b)/(x·(1 + a + b)). -/
theorem velocity_ratio_minus_one_factorises (a b x f : ℝ) (ha : 0 < a) (hb : 0 < b) (hx : 0 < x)
    (ef : f = (1 + a * x + b / x) / (1 + a + b)) :
    f - 1 = (x - 1) * (a * x - b) / (x * (1 + a + b)) := by
  subst ef
  field_simp
  ring

/-- The derivative of the net carrier density (n − p)/nᵢ = exp(q) − exp(−q) with respect to the reduced Fermi level q is the total carrier density (n + p)/nᵢ = exp(q) + exp(−q). -/
theorem deriv_net_carrier_density_eq_total_carrier_density (q : ℝ) :
    deriv (fun q ↦ exp q - exp (-q)) q = exp q + exp (-q) := by
  have hder : HasDerivAt (fun q ↦ exp q - exp (-q)) _ q :=
    (hasDerivAt_id' _).exp.fun_sub (hasDerivAt_id' _).fun_neg.exp
  rw [hder.deriv]
  ring

/-- At the front y = Y1, the tangent gs·y to the neutral profile of the reduced Fermi level plus the zero-field correction equals gs·(Y1 − l1), the value of the tangent one screening length behind the front. -/
theorem corrected_fermi_level_at_front_eq_tangent_one_screening_length_behind (gs Y1 l1 : ℝ) (hgs : 0 < gs) (hY1 : 0 < Y1) (hl1 : 0 < l1) :
    gs * Y1 - gs * l1 * exp ((Y1 - Y1) / l1) = gs * (Y1 - l1) := by
  simp
  ring

end RegrowthVelocityAndFermiLevelAt
